import Mathlib

/-!
# Strain and band-edge shifts in a SiGe layer on Si(001)

A uniform SiGe layer on Si(001) is under biaxial compression, with equal in-plane strains and no shear strain. The relaxed lattice constants are aL for the layer and aS for the substrate; r is the degree of relaxation, so the in-plane lattice constant is aS + r(aL − aS). Strain is measured from the relaxed layer: ex in the plane, ez along the growth axis z, with trace 2ex + ez.

A Δ valley shifts by xd times the trace plus xu times the strain along its axis. Without spin-orbit coupling, a valence orbital X, Y or Z has as strain energy lv times the strain along its own axis plus mv times the sum of the other two.

With spin-orbit splitting dl, the heavy-hole edge lies ½[dl + 3st − √(dl² − 2dl·st + 9st²)] above the light-hole edge, where st = (ez − ex)|lv − mv|/3.
-/

open Real

namespace StrainAndBandEdgeShiftsIn

/-- The in-plane strain, which is the in-plane lattice constant minus aL, divided by aL, equals −(1 − r)(aL − aS)/aL. -/
theorem in_plane_strain_from_relaxation (aL aS r : ℝ) (haL : 0 < aL) (haS : 0 < aS) (hr : 0 < r) :
    (aS + r * (aL - aS) - aL) / aL = (-(1 - r)) * (aL - aS) / aL := by
  ring

/-- The shift of a Δ valley on the x or y axis is (xd + xu/3) times the trace of the strain minus xu/3 times the strain difference ez − ex. -/
theorem in_plane_valley_shift_decomposition (ex ez xd xu : ℝ) :
    xd * (2 * ex + ez) + xu * ex = (xd + xu / 3) * (2 * ex + ez) - xu / 3 * (ez - ex) := by
  ring

/-- The shift of a Δ valley on the z axis is (xd + xu/3) times the trace of the strain plus 2xu/3 times the strain difference ez − ex. -/
theorem growth_axis_valley_shift_decomposition (ex ez xd xu : ℝ) :
    xd * (2 * ex + ez) + xu * ez = (xd + xu / 3) * (2 * ex + ez) + 2 * xu / 3 * (ez - ex) := by
  ring

/-- The strain energy of the orbital X or Y is (lv + 2mv)/3 times the trace of the strain minus (lv − mv)/3 times the strain difference ez − ex. -/
theorem in_plane_orbital_strain_energy_decomposition (ex ez lv mv : ℝ) :
    lv * ex + mv * (ex + ez) = (lv + 2 * mv) / 3 * (2 * ex + ez) - (lv - mv) / 3 * (ez - ex) := by
  ring

/-- The strain energy of the orbital Z is (lv + 2mv)/3 times the trace of the strain plus 2(lv − mv)/3 times the strain difference ez − ex. -/
theorem growth_axis_orbital_strain_energy_decomposition (ex ez lv mv : ℝ) :
    lv * ez + 2 * mv * ex = (lv + 2 * mv) / 3 * (2 * ex + ez) + 2 * (lv - mv) / 3 * (ez - ex) := by
  ring

/-- The square of dl + 3st minus the expression under the root in the separation of the heavy-hole and light-hole edges equals 8dl·st. -/
theorem hole_separation_square_difference (dl st : ℝ) (hdl : 0 < dl) (hst : 0 < st) :
    (dl + 3 * st) ^ 2 - (dl ^ 2 - 2 * dl * st + 9 * st ^ 2) = 8 * dl * st := by
  ring

end StrainAndBandEdgeShiftsIn
